import Mathlib

/-!
# Interband absorption edge of a metal with two parabolic bands

Light of angular frequency w lifts independent electrons from a full d band to an upper band, conserving the wavevector. Near a zone-boundary point the bands are E₀ + a·u − b·v (upper) and E₀ − G − a1·u − b1·v (d band), where u and v are the squared wavevector components across and along the axis from the zone centre, measured from the point. k is the size of the component along the axis, y the photon energy minus the gap G, and xs the Fermi energy minus E₀. In the golden-rule rate, hb is the reduced Planck constant, ch the elementary charge, ms the free electron mass, Av the vector potential amplitude, M the squared momentum matrix element along the polarisation, and ep the vacuum permittivity.
-/

open Real

namespace InterbandAbsorptionEdgeOfAMetal

/-- The photon energy times the golden-rule rate prefactor, divided by ep·w·(w·Av)²/2, equals π·ch²·M/(ep·ms²·w²). The field amplitude cancels. -/
theorem absorption_prefactor_from_golden_rule (hb w ch Av ms ep M : ℝ) (hhb : 0 < hb) (hw : 0 < w) (hch : 0 < ch) (hAv : 0 < Av)
    (hms : 0 < ms) (hep : 0 < ep) (hM : 0 < M) :
    hb * w * (2 * π / hb) * (ch * Av / (2 * ms)) ^ 2 * M / (ep * w * (w * Av) ^ 2 / 2) = π * ch ^ 2 * M / (ep * ms ^ 2 * w ^ 2) := by
  field_simp

/-- The squared wavevector component along the axis is recovered from the energies of the upper and lower states, each measured from its band's value at the zone-boundary point. -/
theorem axial_wavevector_sq_from_band_energies (u v a b a1 b1 : ℝ) (hu : 0 < u) (hv : 0 < v) (ha : 0 < a) (hb : 0 < b) (ha1 : 0 < a1)
    (hb1 : 0 < b1) :
    (a * (a1 * u + b1 * v) - a1 * (a * u - b * v)) / (a * b1 + a1 * b) = v := by
  field_simp
  ring

/-- With the squared transverse wavevector set to its resonant value (y + (b − b1)·k²)/(a + a1), the upper-state energy above E₀ is a·y/(a + a1) minus (a·b1 + a1·b)·k²/(a + a1). -/
theorem resonant_final_energy_eq_max_sub_quadratic (a b a1 b1 y k : ℝ) (ha : 0 < a) (hb : 0 < b) (ha1 : 0 < a1) (hb1 : 0 < b1) (hy : 0 < y)
    (hk : 0 < k) :
    a * (y + (b - b1) * k ^ 2) / (a + a1) - b * k ^ 2 = a * y / (a + a1) - (a * b1 + a1 * b) * k ^ 2 / (a + a1) := by
  field_simp
  ring

/-- When the photon energy exceeds the gap by (1 + a1/a)·xs, the highest final energy a·y/(a + a1), measured from E₀, equals the Fermi energy measured from E₀. -/
theorem highest_final_energy_eq_fermi_at_edge (a a1 xs : ℝ) (ha : 0 < a) (ha1 : 0 < a1) (hxs : 0 < xs) :
    a * ((1 + a1 / a) * xs) / (a + a1) = xs := by
  field_simp

end InterbandAbsorptionEdgeOfAMetal
